import Mathlib

/-!
# Minimum water flow for scrubbing HBr from an etch exhaust

HBr in the exhaust of a polysilicon etcher is absorbed countercurrently into pure water. The gas is ideal, temperature, total pressure and water flow are constant, and only HBr passes between gas and water. Dissolved HBr is fully ionised into ideal ions and supplies all the H⁺, so its equilibrium pressure at concentration C is C²/Kq. The minimum water volume flow is the limit of unlimited contact area, where the leaving water is in equilibrium with the entering gas and has the concentration √(Kq·a).

P is the total pressure, a and b are the HBr partial pressures of the entering and leaving gas, with 0 < b < a < P, and RT is the gas constant times the temperature. Q is the gas volume flow, read at the inlet or the outlet as stated. Taking Q as constant along the scrubber gives the minimum water flow Q(a − b)/(RT·√(Kq·a)).
-/

open Real

namespace MinimumWaterFlowForScrubbingHbr

/-- The moles of HBr per mole of the other gas differ between gas inlet and gas outlet by P(a − b)/((P − a)(P − b)). -/
theorem mole_ratio_difference_inlet_outlet (P a b : ℝ) (hP : 0 < P) (ha : 0 < a) (hb : 0 < b) (hne : P - a ≠ 0) (hne1 : P - b ≠ 0)
    (hne2 : (P - a) * (P - b) ≠ 0) :
    a / (P - a) - b / (P - b) = P * (a - b) / ((P - a) * (P - b)) := by
  field_simp
  ring

/-- With Q read at the gas inlet, the minimum water flow from the HBr balance with shrinking gas flow equals the constant-flow value times P/(P − b). -/
theorem min_water_flow_from_inlet_gas_flow (P a b Kq RT Q : ℝ) (hP : 0 < P) (ha : 0 < a) (hb : 0 < b) (hKq : 0 < Kq) (hRT : 0 < RT)
    (hQ : 0 < Q) (hne : P - a ≠ 0) (hne1 : P - b ≠ 0) :
    Q * (P - a) / RT * (a / (P - a) - b / (P - b)) / √(Kq * a) = Q * (a - b) / (RT * √(Kq * a)) * P / (P - b) := by
  field_simp
  ring

/-- With Q read at the gas outlet, the minimum water flow from the HBr balance with shrinking gas flow equals the constant-flow value times P/(P − a). -/
theorem min_water_flow_from_outlet_gas_flow (P a b Kq RT Q : ℝ) (hP : 0 < P) (ha : 0 < a) (hb : 0 < b) (hKq : 0 < Kq) (hRT : 0 < RT)
    (hQ : 0 < Q) (hne : P - a ≠ 0) (hne1 : P - b ≠ 0) :
    Q * (P - b) / RT * (a / (P - a) - b / (P - b)) / √(Kq * a) = Q * (a - b) / (RT * √(Kq * a)) * P / (P - a) := by
  field_simp
  ring

/-- The derivative of the correction factor P/(P − a) with respect to the HBr partial pressure a is 1/P at a = 0. -/
theorem deriv_correction_factor_at_zero_pressure (P : ℝ) (hP : 0 < P) (hne : P - 0 ≠ 0) :
    deriv (fun a ↦ P / (P - a)) 0 = 1 / P := by
  have hder : HasDerivAt (fun a ↦ P / (P - a)) _ 0 :=
    (hasDerivAt_const _ P).fun_div ((hasDerivAt_id' _).const_sub P) (by positivity)
  rw [hder.deriv]
  field_simp
  ring

end MinimumWaterFlowForScrubbingHbr
